import Mathlib

/-!
# Bosons in a rotating harmonic trap: Landau form of the Hamiltonian and angular momentum of the ν = 1/2 Laughlin state

Bosonic atoms move in a plane in a harmonic trap, viewed from a rotating frame.

In the first theorem, ms is the atomic mass, s the trap's angular frequency and g the angular velocity of the frame. The atom has position (x, y) and canonical momentum (B1, B2), so x·B2 − y·B1 is its angular momentum L_z. These quantities are treated as positive real numbers, not as operators.

For the second theorem, a droplet of Ns atoms is taken to be in the Laughlin state at filling ν = 1/2. Its angular momentum, ħ·Ns·(Ns − 1), is taken as given. Here s is instead the number of atoms added to the droplet. Both Ns and s are treated as positive real numbers.
-/

open Real

namespace BosonsInARotatingHarmonicTrap

/-- For positive position and momentum components, the rotating-frame energy (B1² + B2²)/(2·ms) + ms·s²·(x² + y²)/2 − g·L_z equals the kinetic energy of a particle in a synthetic magnetic field, ((B1 + ms·s·y)² + (B2 − ms·s·x)²)/(2·ms), plus (s − g)·L_z. -/
theorem rotating_trap_hamiltonian_eq_landau_form_plus_angular_momentum_term (x y s g ms B1 B2 : ℝ) (hx : 0 < x) (hy : 0 < y) (hs : 0 < s) (hg : 0 < g) (hms : 0 < ms)
    (hB1 : 0 < B1) (hB2 : 0 < B2) :
    ((B1 + ms * s * y) ^ 2 + (B2 - ms * s * x) ^ 2) / (2 * ms) + (s - g) * (x * B2 - y * B1) = (B1 ^ 2 + B2 ^ 2) / (2 * ms) + ms * s ^ 2 * (x ^ 2 + y ^ 2) / 2 - g * (x * B2 - y * B1) := by
  field_simp
  ring

/-- When the atom number rises from Ns to Ns + s, the expression Ns·(Ns − 1) for the Laughlin angular momentum in units of ħ increases by a linear term (2·Ns − 1)·s plus a quadratic term s². -/
theorem laughlin_angular_momentum_change_on_adding_atoms (s Ns : ℝ) (hs : 0 < s) (hNs : 0 < Ns) :
    (Ns + s) * (Ns + s - 1) - Ns * (Ns - 1) = (2 * Ns - 1) * s + s ^ 2 := by
  ring

end BosonsInARotatingHarmonicTrap
